import Mathlib

/-!
# Thermal strain and biaxial moduli of a cubic film on a wafer

A film of a cubic crystal is bonded to a thick wafer that sets its in-plane size. It is free of stress at the anneal temperature and cools by x without plastic flow. The constant linear expansion coefficients are p for the wafer and r for the film. A length L at the anneal temperature becomes L(1 − p x) in the bonded film and would become L(1 − r x) in a free one. The in-plane elastic strain is the ratio of these lengths minus 1.

The elastic constants of the film are a = C₁₁, b = C₁₂ and g = C₄₄. The biaxial modulus is the in-plane stress divided by the in-plane elastic strain, equal in all in-plane directions, with the top surface free of traction. It is m100 for (100) planes parallel to the surface and m111 for (111) planes. The formulas for both moduli in terms of the elastic constants are premises.
-/

open Real

namespace ThermalStrainAndBiaxialModuliOf

/-- The in-plane elastic strain after cooling by x equals the difference of the film and wafer expansion coefficients times x, divided by 1 − r x. -/
theorem thermal_strain_eq_expansion_mismatch_fraction (p r x : ℝ) (hp : 0 < p) (hr : 0 < r) (hx : 0 < x) (hne : 1 - r * x ≠ 0) :
    (1 - p * x) / (1 - r * x) - 1 = (r - p) * x / (1 - r * x) := by
  grind

/-- The derivative of the in-plane elastic strain with respect to the temperature drop x, taken at x = 0, is the expansion coefficient of the film minus that of the wafer. -/
theorem deriv_thermal_strain_at_zero_cooling (p r : ℝ) (hp : 0 < p) (hr : 0 < r) (hne : 1 - r * 0 ≠ 0) :
    deriv (fun x ↦ (1 - p * x) / (1 - r * x) - 1) 0 = r - p := by
  have hder : HasDerivAt (fun x ↦ (1 - p * x) / (1 - r * x) - 1) _ 0 :=
    ((((hasDerivAt_id' _).const_mul p).const_sub 1).fun_div (((hasDerivAt_id' _).const_mul r).const_sub 1) (by positivity)).sub_const 1
  rw [hder.deriv]
  ring

/-- The biaxial modulus of the (100) film, C₁₁ + C₁₂ − 2C₁₂²/C₁₁, equals the product (C₁₁ − C₁₂)(C₁₁ + 2C₁₂) divided by C₁₁. -/
theorem biaxial_modulus_100_factorized (a b m100 : ℝ) (ha : 0 < a) (hb : 0 < b) (em100 : m100 = a + b - 2 * b ^ 2 / a) :
    m100 = (a - b) * (a + 2 * b) / a := by
  subst em100
  field_simp
  ring

/-- The (111) biaxial modulus minus the (100) one is a single fraction with numerator (C₁₁ + 2C₁₂)²(2C₄₄ − C₁₁ + C₁₂) and denominator C₁₁(C₁₁ + 2C₁₂ + 4C₄₄). -/
theorem biaxial_modulus_111_sub_100_factorized (a b g m100 m111 : ℝ) (ha : 0 < a) (hb : 0 < b) (hg : 0 < g)
    (em100 : m100 = a + b - 2 * b ^ 2 / a)
    (em111 : m111 = 6 * g * (a + 2 * b) / (a + 2 * b + 4 * g)) :
    m111 - m100 = (a + 2 * b) ^ 2 * (2 * g - a + b) / (a * (a + 2 * b + 4 * g)) := by
  subst em111 em100
  field_simp
  ring

end ThermalStrainAndBiaxialModuliOf
